import Mathlib

/-!
# Derivatives for the capacitance and scaling of a pillar capacitor

A pillar capacitor has a solid circular inner electrode of diameter d, a dielectric coating of uniform thickness t on its sidewall, and an outer electrode around the coating. Both electrodes are equipotentials, the dielectric is linear and free of space charge, and the field in the coating is radial over the full height. Only the sidewall counts.

The variable x is 2t/d, twice the coating thickness divided by the diameter of the inner electrode. The sidewall capacitance is inversely proportional to ln(1 + x) at fixed height and permittivity, and a thin coating is described by putting x in place of this logarithm. The first two functions below compare ln(1 + x) with x and with 2x/(2 + x). The third compares the two parts of the fraction x/((1 + x) ln(1 + x)), which enters the scaling of the height-to-diameter ratio with d. In the theorems, log is the natural logarithm.
-/

open Real

namespace DerivativesForTheCapacitanceAndScaling

/-- For x > 0, the difference x − ln(1 + x) between the thin-coating term and the coaxial logarithm has the derivative x/(1 + x) with respect to x. -/
theorem deriv_thin_coating_term_sub_log (x : ℝ) (hx : 0 < x) :
    deriv (fun x ↦ x - log (1 + x)) x = x / (1 + x) := by
  have hder : HasDerivAt (fun x ↦ x - log (1 + x)) _ x :=
    (hasDerivAt_id' _).fun_sub (((hasDerivAt_id' _).const_add 1).log (by positivity))
  rw [hder.deriv]
  field_simp
  ring

/-- For x > 0, the difference ln(1 + x) − 2x/(2 + x) between the coaxial logarithm and a rational function of x has the derivative x²/((1 + x)(2 + x)²) with respect to x. -/
theorem deriv_log_sub_rational_term (x : ℝ) (hx : 0 < x) :
    deriv (fun x ↦ log (1 + x) - 2 * x / (2 + x)) x = x ^ 2 / ((1 + x) * (2 + x) ^ 2) := by
  have hder : HasDerivAt (fun x ↦ log (1 + x) - 2 * x / (2 + x)) _ x :=
    (((hasDerivAt_id' _).const_add 1).log (by positivity)).fun_sub (((hasDerivAt_id' _).const_mul 2).fun_div ((hasDerivAt_id' _).const_add 2) (by positivity))
  rw [hder.deriv]
  field_simp
  ring

/-- For x > 0, the denominator of the scaling fraction minus its numerator, (1 + x) ln(1 + x) − x, has the derivative ln(1 + x) with respect to x. -/
theorem deriv_scaling_denominator_sub_numerator (x : ℝ) (hx : 0 < x) :
    deriv (fun x ↦ (1 + x) * log (1 + x) - x) x = log (1 + x) := by
  have hder : HasDerivAt (fun x ↦ (1 + x) * log (1 + x) - x) _ x :=
    (((hasDerivAt_id' _).const_add 1).fun_mul (((hasDerivAt_id' _).const_add 1).log (by positivity))).fun_sub (hasDerivAt_id' _)
  rw [hder.deriv]
  field_simp
  ring

end DerivativesForTheCapacitanceAndScaling
